import Mathlib

/-!
# Uptake of carbon dioxide through a water layer, enhanced by ionisation

CO₂ diffuses steadily through a stagnant water layer, as neutral molecules and as HCO₃⁻ accompanied by H⁺. The dilute solution is electroneutral, carries no current, and is in local equilibrium: [H⁺][HCO₃⁻] = k·z and [H⁺][OH⁻] = kw. Here z is the neutral CO₂ concentration, equal to za at the gas surface and zb in the bulk. The diffusion coefficients of CO₂, H⁺, HCO₃⁻ and OH⁻ are dC, dH, dB and dO.

Neglecting water's self-ionisation, the ions diffuse together with the ambipolar coefficient dA = 2·dH·dB/(dH + dB). Uptake times layer thickness is then dC·(za − zb) + dA·√k·(√za − √zb); without ionisation only the first term remains.

With self-ionisation, the H⁺ concentration is h = √(k·z + kw), and the bicarbonate flux is −g(h) times the spatial gradient of h, where g(h) = 2·dB·(dH·h² + dO·kw)/((dH + dB)·h² + (dO − dB)·kw).
-/

open Real

namespace UptakeOfCarbonDioxideThroughA

/-- Twice the diffusion coefficient of bicarbonate exceeds the ambipolar coefficient by 2·dB²/(dH + dB). -/
theorem twice_bicarbonate_diffusivity_sub_ambipolar (dH dB : ℝ) (hdH : 0 < dH) (hdB : 0 < dB) :
    2 * dB - 2 * dH * dB / (dH + dB) = 2 * dB ^ 2 / (dH + dB) := by
  field_simp
  ring

/-- With water's self-ionisation neglected and za ≠ zb, the ratio of the expressions for the uptake with and without ionisation of CO₂ simplifies to 1 + (dA/dC)·√k/(√za + √zb). -/
theorem enhancement_factor_closed_form (dC dA k za zb : ℝ) (hdC : 0 < dC) (hdA : 0 < dA) (hk : 0 < k) (hza : 0 < za)
    (hzb : 0 < zb) (hne : dC * (za - zb) ≠ 0) :
    (dC * (za - zb) + dA * √k * (√za - √zb)) / (dC * (za - zb)) = 1 + dA / dC * √k / (√za + √zb) := by
  grind

/-- For h = √(k·z + kw), the bicarbonate concentration k·z/h and the hydroxide concentration kw/h add up to the H⁺ concentration h. -/
theorem hydrogen_ion_concentration_satisfies_electroneutrality (k kw z : ℝ) (hk : 0 < k) (hkw : 0 < kw) (hz : 0 < z) :
    k * z / √(k * z + kw) + kw / √(k * z + kw) = √(k * z + kw) := by
  grind

/-- Twice the derivative of the H⁺ concentration h = √(k·z + kw) with respect to the neutral CO₂ concentration z equals k/h. -/
theorem twice_deriv_hydrogen_ion_wrt_co2_concentration (k kw z : ℝ) (hk : 0 < k) (hkw : 0 < kw) (hz : 0 < z) :
    2 * deriv (fun z ↦ √(k * z + kw)) z = k / √(k * z + kw) := by
  have hder : HasDerivAt (fun z ↦ √(k * z + kw)) _ z :=
    (((hasDerivAt_id' _).const_mul k).add_const kw).sqrt (by positivity)
  rw [hder.deriv]
  ring

/-- At h = √kw, the H⁺ concentration of water free of CO₂, the coefficient g(h) of the bicarbonate flux equals 2·dB. -/
theorem bicarbonate_flux_coefficient_in_pure_water (dH dB dO kw : ℝ) (hdH : 0 < dH) (hdB : 0 < dB) (hdO : 0 < dO) (hkw : 0 < kw)
    (hne : (dH + dB) * (√kw) ^ 2 + (dO - dB) * kw ≠ 0) :
    2 * dB * (dH * (√kw) ^ 2 + dO * kw) / ((dH + dB) * (√kw) ^ 2 + (dO - dB) * kw) = 2 * dB := by
  grind

end UptakeOfCarbonDioxideThroughA
